import Mathlib

/-!
# Elastic energy of a film with lateral composition modulation

A film of thickness h with a traction-free flat surface lies on a deep substrate. Both are isotropic, linear elastic and coherent, with equal Young's modulus E and Poisson's ratio nu. The film has the stress-free strain e₀ cos(qx), the substrate none, and the displacement along y is zero.

The scaled thickness is s = qh, and z is the depth below the surface times q. For the same layer in an infinite solid, the Airy stress function is E e₀ B(z) cos(qx) / (2(1 − nu)q²), with B(z) = 2 − exp(−z) − exp(−(s − z)) in the layer. The symbol b stands for 1 − exp(−s).

With the free surface, the mean elastic energy per area is W = A(h − (1 + nu)(1 − exp(−s))²/q), where A = E e₀²/(2(1 − nu)). The symbol g = (1 − exp(−s))²/s is the fraction of the energy Ah relieved by the surface, divided by 1 + nu.
-/

open Real

namespace ElasticEnergyOfAFilmWith

/-- At the depth of the surface, the profile B of the Airy stress function for the layer in an infinite solid has the value b. -/
theorem airy_profile_at_surface (s b : ℝ) (hs : 0 < s) (eb : b = 1 - exp (-s)) :
    2 - exp (-0) - exp (-(s - 0)) = b := by
  subst eb
  norm_num

/-- The derivative of the profile B with respect to the scaled depth z is also b at the depth of the surface. -/
theorem airy_profile_slope_at_surface (s b : ℝ) (hs : 0 < s) (eb : b = 1 - exp (-s)) :
    deriv (fun z ↦ 2 - exp (-z) - exp (-(s - z))) 0 = b := by
  subst eb
  have hder : HasDerivAt (fun z ↦ 2 - exp (-z) - exp (-(s - z))) _ 0 :=
    ((hasDerivAt_id' _).fun_neg.exp.const_sub 2).fun_sub ((hasDerivAt_id' _).const_sub s).fun_neg.exp
  rw [hder.deriv]
  norm_num

/-- The derivative of the scaled energy qW/A with respect to the scaled thickness s is 1 − 2(1 + nu) exp(−s)(1 − exp(−s)). -/
theorem deriv_scaled_energy_by_scaled_thickness (s nu : ℝ) (hs : 0 < s) (hnu : 0 < nu) :
    deriv (fun s ↦ s - (1 + nu) * (1 - exp (-s)) ^ 2) s = 1 - 2 * (1 + nu) * exp (-s) * (1 - exp (-s)) := by
  have hder : HasDerivAt (fun s ↦ s - (1 + nu) * (1 - exp (-s)) ^ 2) _ s :=
    (hasDerivAt_id' _).fun_sub ((((hasDerivAt_id' _).fun_neg.exp.const_sub 1).fun_pow 2).const_mul (1 + nu))
  rw [hder.deriv]
  ring

/-- The scaled energy 2W/(E e₀² h) is the sum of g, which does not depend on Poisson's ratio, and (1 − 2g)/(1 − nu). -/
theorem energy_split_by_poisson_ratio (s nu g : ℝ) (hs : 0 < s) (hnu : 0 < nu) (hne : 1 - nu ≠ 0)
    (eg : g = (1 - exp (-s)) ^ 2 / s) :
    (1 - (1 + nu) * g) / (1 - nu) = g + (1 - 2 * g) / (1 - nu) := by
  subst eg
  field_simp
  ring

/-- At a Poisson's ratio of 1/3, the linear approximations of 2W/(E e₀² h) around nu = 0 and around nu = 1/2 have the same value, whatever the scaled thickness. -/
theorem linear_energy_forms_agree_at_one_third (s g : ℝ) (hs : 0 < s) (eg : g = (1 - exp (-s)) ^ 2 / s) :
    1 - g + (1 - 2 * g) / 3 = 2 - 3 * g - 4 * (1 - 2 * g) * (1 / 2 - 1 / 3) := by
  subst eg
  ring

end ElasticEnergyOfAFilmWith
